import Mathlib

/-!
# Faulted versus normal island nucleation on Ag(111)

Islands nucleate on a close-packed Ag(111) front, normally stacked or faulted. An island of n atoms has edge free energy B√n. A normal island gains D per atom (the driving force); a faulted one gains Dv = D − sv > 0, sv being the fault cost per atom. With n continuous, the barriers are B²/(4D) and B²/(4Dv). With equal prefactors, the faulted-to-normal nucleation rate ratio is exp(−L), the penalty L being the barrier difference over th = kT. Further, gs is the normal barrier over kT, and xs = sv/D. For dilute adatoms D = th·ls, where ls is the logarithm of coverage over equilibrium coverage. Fl is the deposition flux, kap the adatom diffusion coefficient, and w the width of an island-free terrace without desorption, between steps holding equilibrium coverage. In the last theorem, faulted islands have edge coefficient B(1+et).
-/

open Real

namespace FaultedVersusNormalIslandNucleationOn

/-- The faulted barrier B²/(4Dv) exceeds the normal barrier B²/(4(Dv + sv)) by the normal barrier times sv/Dv. -/
theorem barrier_difference_eq_normal_barrier_mul_ratio (B Dv sv : ℝ) (hB : 0 < B) (hDv : 0 < Dv) (hsv : 0 < sv) :
    B ^ 2 / (4 * Dv) - B ^ 2 / (4 * (Dv + sv)) = B ^ 2 / (4 * (Dv + sv)) * sv / Dv := by
  field_simp
  ring

/-- The penalty gs·xs/(1 − xs) equals gs/(1 − xs) − gs, the faulted barrier minus the normal barrier in units of kT. -/
theorem penalty_eq_difference_of_reduced_barriers (gs xs : ℝ) (hgs : 0 < gs) (hxs : 0 < xs) (hne : 1 - xs ≠ 0) :
    gs * xs / (1 - xs) = gs / (1 - xs) - gs := by
  field_simp
  ring

/-- At the relative fault cost xs = 1/(1 + gs), the penalty gs·xs/(1 − xs) equals 1. -/
theorem penalty_eq_one_at_first_crossover (gs : ℝ) (hgs : 0 < gs) (hne : 1 - 1 / (1 + gs) ≠ 0) :
    gs * (1 / (1 + gs)) / (1 - 1 / (1 + gs)) = 1 := by
  grind

/-- The penalty gs·xs/(1 − xs) minus its linear estimate gs·xs equals gs·xs²/(1 − xs). -/
theorem penalty_minus_linear_estimate (gs xs : ℝ) (hgs : 0 < gs) (hxs : 0 < xs) (hne : 1 - xs ≠ 0) :
    gs * xs / (1 - xs) - gs * xs = gs * xs ^ 2 / (1 - xs) := by
  field_simp
  ring

/-- At xs = (√(1 + 4gs) − 1)/(2gs), the difference gs·xs²/(1 − xs) between the penalty and its linear estimate equals 1. -/
theorem linear_estimate_error_eq_one_at_second_crossover (gs : ℝ) (hgs : 0 < gs) (hne : 1 - (√(1 + 4 * gs) - 1) / (2 * gs) ≠ 0) :
    gs * ((√(1 + 4 * gs) - 1) / (2 * gs)) ^ 2 / (1 - (√(1 + 4 * gs) - 1) / (2 * gs)) = 1 := by
  grind

/-- With the driving force D = th·ls, the penalty B²·sv/(4·th·D·(D − sv)) equals B²·sv/(4·th³·ls²) divided by 1 − sv/(th·ls). -/
theorem penalty_in_terms_of_temperature_and_supersaturation (B sv th ls : ℝ) (hB : 0 < B) (hsv : 0 < sv) (hth : 0 < th) (hls : 0 < ls)
    (hne : 4 * th * (th * ls) * (th * ls - sv) ≠ 0) (hne1 : 1 - sv / (th * ls) ≠ 0) :
    B ^ 2 * sv / (4 * th * (th * ls) * (th * ls - sv)) = B ^ 2 * sv / (4 * th ^ 3 * ls ^ 2) / (1 - sv / (th * ls)) := by
  field_simp

/-- The steady excess adatom coverage Fl·(w²/4 − z²)/(2·kap), with z the distance from the terrace centre, takes the value Fl·w²/(8·kap) at z = 0. -/
theorem excess_coverage_at_terrace_centre (w kap Fl : ℝ) (hw : 0 < w) (hkap : 0 < kap) (hFl : 0 < Fl) :
    Fl * (w ^ 2 / 4 - 0 ^ 2) / (2 * kap) = Fl * w ^ 2 / (8 * kap) := by
  ring

/-- If the faulted edge coefficient is larger by the factor 1 + et, with et > 0, the penalty gs·(1 + et)²/(1 − xs) − gs differs from its equal-edge value gs·xs/(1 − xs) by the fraction (2et + et²)/xs. -/
theorem relative_penalty_change_from_faulted_edge_energy (gs et xs : ℝ) (hgs : 0 < gs) (het : 0 < et) (hxs : 0 < xs)
    (hne : gs * xs / (1 - xs) ≠ 0) (hne1 : 1 - xs ≠ 0) :
    (gs * (1 + et) ^ 2 / (1 - xs) - gs) / (gs * xs / (1 - xs)) - 1 = (2 * et + et ^ 2) / xs := by
  field_simp
  ring

end FaultedVersusNormalIslandNucleationOn
